import Mathlib

/-!
# Sensitivity of impact ionisation and capture coefficients to noise readings in n-GaAs

A uniform n-GaAs bar below impurity breakdown holds N conduction electrons, Ns on average. They are generated at the rate a + bN (thermal plus impact ionisation) and captured at the rate cN, with b < c. Voltage and mobility are constant, and electrons leaving through one contact are replaced through the other. With thermal and amplifier noise subtracted, the one-sided current noise spectrum per hertz has a low-frequency plateau and falls to half of it at the frequency fs. Rs is the plateau divided by the squared mean current. The capture coefficient c is cs = π²fs²RsNs, the impact ionisation coefficient b is π²fs²RsNs − 2πfs, and the Fano factor, the variance of N divided by its mean, is Fs = (π/2)fsRsNs. Each derivative is taken with respect to one of the readings Ns, Rs and fs, with the other two fixed.
-/

open Real

namespace SensitivityOfImpactIonisationAndCapture

/-- The derivative of the impact ionisation coefficient with respect to the relative noise plateau Rs, multiplied by Rs, equals the capture coefficient cs. -/
theorem plateau_sensitivity_of_impact_ionisation_coefficient (Ns Rs fs cs : ℝ) (hNs : 0 < Ns) (hRs : 0 < Rs) (hfs : 0 < fs)
    (ecs : cs = π ^ 2 * fs ^ 2 * Rs * Ns) :
    Rs * deriv (fun Rs ↦ π ^ 2 * fs ^ 2 * Rs * Ns - 2 * π * fs) Rs = cs := by
  subst ecs
  have hder : HasDerivAt (fun Rs ↦ π ^ 2 * fs ^ 2 * Rs * Ns - 2 * π * fs) _ Rs :=
    (((hasDerivAt_id' _).const_mul (π ^ 2 * fs ^ 2)).mul_const Ns).sub_const (2 * π * fs)
  rw [hder.deriv]
  ring

/-- The derivative of the impact ionisation coefficient with respect to the half-plateau frequency fs, multiplied by fs, equals twice the capture coefficient cs minus 2πfs. -/
theorem corner_frequency_sensitivity_of_impact_ionisation_coefficient (Ns Rs fs cs : ℝ) (hNs : 0 < Ns) (hRs : 0 < Rs) (hfs : 0 < fs)
    (ecs : cs = π ^ 2 * fs ^ 2 * Rs * Ns) :
    fs * deriv (fun fs ↦ π ^ 2 * fs ^ 2 * Rs * Ns - 2 * π * fs) fs = 2 * cs - 2 * π * fs := by
  subst ecs
  have hder : HasDerivAt (fun fs ↦ π ^ 2 * fs ^ 2 * Rs * Ns - 2 * π * fs) _ fs :=
    (((((hasDerivAt_id' _).fun_pow 2).const_mul (π ^ 2)).mul_const Rs).mul_const Ns).fun_sub ((hasDerivAt_id' _).const_mul (2 * π))
  rw [hder.deriv]
  ring

/-- The derivative of the ratio of the impact ionisation coefficient to the capture coefficient with respect to the mean electron number Ns, multiplied by Ns, equals the reciprocal of the Fano factor Fs. -/
theorem electron_number_sensitivity_of_ionisation_capture_ratio (Ns Rs fs Fs : ℝ) (hNs : 0 < Ns) (hRs : 0 < Rs) (hfs : 0 < fs)
    (eFs : Fs = π / 2 * fs * Rs * Ns) :
    Ns * deriv (fun Ns ↦ (π ^ 2 * fs ^ 2 * Rs * Ns - 2 * π * fs) / (π ^ 2 * fs ^ 2 * Rs * Ns)) Ns = 1 / Fs := by
  subst eFs
  have hder : HasDerivAt (fun Ns ↦ (π ^ 2 * fs ^ 2 * Rs * Ns - 2 * π * fs) / (π ^ 2 * fs ^ 2 * Rs * Ns)) _ Ns :=
    (((hasDerivAt_id' _).const_mul (π ^ 2 * fs ^ 2 * Rs)).sub_const (2 * π * fs)).fun_div ((hasDerivAt_id' _).const_mul (π ^ 2 * fs ^ 2 * Rs)) (by positivity)
  rw [hder.deriv]
  field_simp
  ring

end SensitivityOfImpactIonisationAndCapture
